import Mathlib

/-!
# Self-repulsive spreading of trapped charge: scaling of the peak density and sensitivities of the inferred parameters

An electron packet in a memory cell's trapping layer spreads by self-repulsion, with constant mobility μ, no charge loss, negligible diffusion and local screening by the grounded gate and channel. The capacitances per area are cb (gate) and ca (channel), and Ks = qμ/(ca+cb), with q the elementary charge. The packet is parabolic, with initial half-width Xs and Ns electrons per unit circumferential length. At time t its cubed peak sheet density is 3Ns²/(32Ks(t+t*)), where t* = 2Xs³/(9Ns·Ks). lam is a positive scale factor.

The central threshold shift, q·(peak density)/cb, is va initially and vb at bake time t₂, when the half-width is xe. With s = (vb/va)³, the model gives μ = ((ca+cb)/cb)·xe²(1−s)/(6·vb·t₂) and t* = t₂·s/(1−s). These formulas are taken as given. The logarithmic sensitivity of f to y means (y/f)·∂f/∂y.
-/

open Real

namespace SelfRepulsiveSpreadingOfTrappedCharge

/-- At any time t > 0, the cubed peak density is unchanged when the electron number Ns and the initial half-width Xs are multiplied by lam and the coefficient Ks by lam². -/
theorem cubed_peak_density_invariant_under_rescaling (t Ks Ns Xs lam : ℝ) (ht : 0 < t) (hKs : 0 < Ks) (hNs : 0 < Ns) (hXs : 0 < Xs)
    (hlam : 0 < lam) :
    3 * (lam * Ns) ^ 2 / (32 * lam ^ 2 * Ks * (t + 2 * (lam * Xs) ^ 3 / (9 * lam * Ns * lam ^ 2 * Ks))) = 3 * Ns ^ 2 / (32 * Ks * (t + 2 * Xs ^ 3 / (9 * Ns * Ks))) := by
  field_simp

/-- For s ≠ 1, the factor xe²(1−s)/vb of the inferred mobility has logarithmic sensitivity 3s/(1−s) to the initial threshold shift va. -/
theorem mobility_sensitivity_to_initial_threshold_shift (va vb xe : ℝ) (hva : 0 < va) (hvb : 0 < vb) (hxe : 0 < xe)
    (hne : xe ^ 2 * (1 - (vb / va) ^ 3) / vb ≠ 0) (hne1 : 1 - (vb / va) ^ 3 ≠ 0) :
    va * deriv (fun va ↦ xe ^ 2 * (1 - (vb / va) ^ 3) / vb) va / (xe ^ 2 * (1 - (vb / va) ^ 3) / vb) = 3 * (vb / va) ^ 3 / (1 - (vb / va) ^ 3) := by
  have hder : HasDerivAt (fun va ↦ xe ^ 2 * (1 - (vb / va) ^ 3) / vb) _ va :=
    (((((hasDerivAt_const _ vb).fun_div (hasDerivAt_id' _) (by positivity)).fun_pow 3).const_sub 1).const_mul (xe ^ 2)).div_const vb
  rw [hder.deriv]
  grind

/-- For s ≠ 1, the ratio t*/t₂ = s/(1−s) has logarithmic sensitivity 3 + 3s/(1−s) to the final threshold shift vb. -/
theorem time_offset_sensitivity_to_final_threshold_shift (va vb : ℝ) (hva : 0 < va) (hvb : 0 < vb) (hne : (vb / va) ^ 3 / (1 - (vb / va) ^ 3) ≠ 0)
    (hne1 : 1 - (vb / va) ^ 3 ≠ 0) :
    vb * deriv (fun vb ↦ (vb / va) ^ 3 / (1 - (vb / va) ^ 3)) vb / ((vb / va) ^ 3 / (1 - (vb / va) ^ 3)) = 3 + 3 * (vb / va) ^ 3 / (1 - (vb / va) ^ 3) := by
  have hder : HasDerivAt (fun vb ↦ (vb / va) ^ 3 / (1 - (vb / va) ^ 3)) _ vb :=
    (((hasDerivAt_id' _).div_const va).fun_pow 3).fun_div ((((hasDerivAt_id' _).div_const va).fun_pow 3).const_sub 1) hne1
  rw [hder.deriv]
  grind

/-- The capacitance factor (ca+cb)/cb of the inferred mobility has logarithmic sensitivity ca/(ca+cb) to the channel capacitance ca. -/
theorem mobility_sensitivity_to_channel_capacitance (ca cb : ℝ) (hca : 0 < ca) (hcb : 0 < cb) :
    ca * deriv (fun ca ↦ (ca + cb) / cb) ca / ((ca + cb) / cb) = ca / (ca + cb) := by
  have hder : HasDerivAt (fun ca ↦ (ca + cb) / cb) _ ca :=
    ((hasDerivAt_id' _).add_const cb).div_const cb
  rw [hder.deriv]
  field_simp

/-- The capacitance factor (ca+cb)/cb of the inferred mobility has logarithmic sensitivity −ca/(ca+cb) to the gate capacitance cb. -/
theorem mobility_sensitivity_to_gate_capacitance (ca cb : ℝ) (hca : 0 < ca) (hcb : 0 < cb) :
    cb * deriv (fun cb ↦ (ca + cb) / cb) cb / ((ca + cb) / cb) = (-ca) / (ca + cb) := by
  have hder : HasDerivAt (fun cb ↦ (ca + cb) / cb) _ cb :=
    ((hasDerivAt_id' _).const_add ca).fun_div (hasDerivAt_id' _) (by positivity)
  rw [hder.deriv]
  field_simp
  ring

end SelfRepulsiveSpreadingOfTrappedCharge
